import Mathlib

/-!
# Cartesian forms of the rotational invariants Φ²²² and Φ²²⁴ for two linear molecules

Two linear molecules have unit axes a and b, and the unit vector r points from the first centre to the second. Put p = a·r, q = b·r and s = a·b; the theorems assume p, q > 0. With Cₗ,ₘ = √(4π/(2l+1)) Yₗ,ₘ and r along the polar axis, the rotational invariant Φ²²ˡ is the sum over m of C₂,ₘ(a) C₂,₋ₘ(b), weighted by the 3j symbols (2 2 l; m −m 0). T0 is the product with m = 0; T1 and T2 are the sums of the products with m = ±1 and m = ±2. Their polynomial expressions in p, q, s and the 3j values are taken as given. G is the polynomial 1 − 5p² − 5q² + 2s² − 20pqs + 35p²q². The symbols f222 and f224 denote the Cartesian expressions for Φ²²² and Φ²²⁴.
-/

open Real

namespace CartesianFormsOfTheRotationalInvariants

/-- For positive p and q, the weighted sum (−2·T0 + T1 + 2·T2)/√70 that represents Φ²²² equals the Cartesian expression f222 = (3(p² + q² + s²) − 9pqs − 2)/√70. -/
theorem weighted_sum_222_eq_cartesian_form (p q s T0 T1 T2 f222 : ℝ) (hp : 0 < p) (hq : 0 < q)
    (eT0 : T0 = (9 * p ^ 2 * q ^ 2 - 3 * p ^ 2 - 3 * q ^ 2 + 1) / 4)
    (eT1 : T1 = 3 * p ^ 2 * q ^ 2 - 3 * p * q * s)
    (eT2 : T2 = 3 * (2 * s ^ 2 - 4 * p * q * s + p ^ 2 * q ^ 2 + p ^ 2 + q ^ 2 - 1) / 4)
    (ef222 : f222 = (3 * (p ^ 2 + q ^ 2 + s ^ 2) - 9 * p * q * s - 2) / √70) :
    ((-2) * T0 + T1 + 2 * T2) / √70 = f222 := by
  subst ef222 eT2 eT1 eT0
  ring

/-- For positive p and q, the weighted sum (6·T0 + 4·T1 + T2)/(3√70) that represents Φ²²⁴ equals the Cartesian expression f224 = G/(4√70). -/
theorem weighted_sum_224_eq_cartesian_form (p q s T0 T1 T2 G f224 : ℝ) (hp : 0 < p) (hq : 0 < q)
    (eT0 : T0 = (9 * p ^ 2 * q ^ 2 - 3 * p ^ 2 - 3 * q ^ 2 + 1) / 4)
    (eT1 : T1 = 3 * p ^ 2 * q ^ 2 - 3 * p * q * s)
    (eT2 : T2 = 3 * (2 * s ^ 2 - 4 * p * q * s + p ^ 2 * q ^ 2 + p ^ 2 + q ^ 2 - 1) / 4)
    (eG : G = 1 - 5 * p ^ 2 - 5 * q ^ 2 + 2 * s ^ 2 - 20 * p * q * s + 35 * p ^ 2 * q ^ 2)
    (ef224 : f224 = G / (4 * √70)) :
    (6 * T0 + 4 * T1 + T2) / (3 * √70) = f224 := by
  subst ef224 eG eT2 eT1 eT0
  ring

end CartesianFormsOfTheRotationalInvariants
